import Mathlib

/-!
# Back-interface traps and the silicon capacitance of a fully depleted film

A silicon film lies between a gate oxide at the front (x = 0) and a buried oxide at the back (x = t). It is fully depleted, with uniform ionized acceptor density N and negligible mobile charge. The back-gate voltage is fixed, and the back traps, uniform in energy, follow the sweep.

p1 and p2 are the potentials at the front and back interfaces, t is the film thickness, ep the permittivity of silicon, and g = qN/ep the curvature of the potential, with q the elementary charge. Fields count as positive from front to back.

Per unit area, s = ep/t is the film capacitance, b the buried-oxide capacitance, and k2 = q²·D the back-trap capacitance, with D the back-trap density per area and energy. CsF is the silicon capacitance, the derivative of the front displacement with respect to p1, with back traps included.
-/

open Real

namespace BackInterfaceTrapsAndTheSilicon

/-- The parabolic potential with front value p1, curvature g and initial slope (p2 − p1)/t − g·t/2 takes the value p2 at the back interface. -/
theorem parabolic_potential_at_back_interface (p1 p2 t g : ℝ) (hp1 : 0 < p1) (hp2 : 0 < p2) (ht : 0 < t) (hg : 0 < g) :
    p1 + ((p2 - p1) / t - g * t / 2) * t + g * t ^ 2 / 2 = p2 := by
  field_simp
  ring

/-- For the parabolic potential, the electric displacement at the front interface is ep/t times the potential difference p1 − p2, plus ep·g·t/2. -/
theorem front_displacement_of_parabolic_potential (p1 p2 t g ep : ℝ) (hp1 : 0 < p1) (hp2 : 0 < p2) (ht : 0 < t) (hg : 0 < g) (hep : 0 < ep) :
    (-ep) * deriv (fun x ↦ p1 + ((p2 - p1) / t - g * t / 2) * x + g * x ^ 2 / 2) 0 = ep / t * (p1 - p2) + ep * g * t / 2 := by
  have hder : HasDerivAt (fun x ↦ p1 + ((p2 - p1) / t - g * t / 2) * x + g * x ^ 2 / 2) _ 0 :=
    (((hasDerivAt_id' _).const_mul ((p2 - p1) / t - g * t / 2)).const_add p1).fun_add ((((hasDerivAt_id' _).fun_pow 2).const_mul g).div_const 2)
  rw [hder.deriv]
  ring

/-- For the parabolic potential, the electric displacement on the film side of the back interface is ep/t times the potential difference p1 − p2, minus ep·g·t/2. -/
theorem back_displacement_of_parabolic_potential (p1 p2 t g ep : ℝ) (hp1 : 0 < p1) (hp2 : 0 < p2) (ht : 0 < t) (hg : 0 < g) (hep : 0 < ep) :
    (-ep) * deriv (fun x ↦ p1 + ((p2 - p1) / t - g * t / 2) * x + g * x ^ 2 / 2) t = ep / t * (p1 - p2) - ep * g * t / 2 := by
  have hder : HasDerivAt (fun x ↦ p1 + ((p2 - p1) / t - g * t / 2) * x + g * x ^ 2 / 2) _ t :=
    (((hasDerivAt_id' _).const_mul ((p2 - p1) / t - g * t / 2)).const_add p1).fun_add ((((hasDerivAt_id' _).fun_pow 2).const_mul g).div_const 2)
  rw [hder.deriv]
  ring

/-- The derivative of the silicon capacitance s·(b + k2)/(s + b + k2) with respect to the back-trap capacitance k2, taken at k2 = 0, is the square of the divider ratio s/(s + b). -/
theorem deriv_silicon_capacitance_at_zero_back_traps (s b : ℝ) (hs : 0 < s) (hb : 0 < b) (hne : s + b + 0 ≠ 0) :
    deriv (fun k2 ↦ s * (b + k2) / (s + b + k2)) 0 = (s / (s + b)) ^ 2 := by
  have hder : HasDerivAt (fun k2 ↦ s * (b + k2) / (s + b + k2)) _ 0 :=
    (((hasDerivAt_id' _).const_add b).const_mul s).fun_div ((hasDerivAt_id' _).const_add (s + b)) (by positivity)
  rw [hder.deriv]
  field_simp
  ring

/-- The silicon capacitance with back traps exceeds its value without them, s·b/(s + b), by (s/(s + b))²·k2 divided by 1 + k2/(s + b). -/
theorem silicon_capacitance_increase_from_back_traps (s b k2 CsF : ℝ) (hs : 0 < s) (hb : 0 < b) (hk2 : 0 < k2)
    (eCsF : CsF = s * (b + k2) / (s + b + k2)) :
    CsF - s * b / (s + b) = (s / (s + b)) ^ 2 * k2 / (1 + k2 / (s + b)) := by
  subst eCsF
  field_simp
  ring

end BackInterfaceTrapsAndTheSilicon
